import Mathlib

/-!
# Initial slope and local decay rate of a benchmarking signal under quasi-static detuning

A qubit is benchmarked with sequences of random Clifford gates, each closed by the gate inverting their ideal product. The sequence length nl counts the random gates and is treated as a real variable. At fixed detuning x, the sequence-averaged probability of reading the initial state is B + A·p(x)^nl, with preparation and readout constants A > 0 and B, and depolarising parameter p(x) = exp(−c·x²), c > 0. The detuning is constant within each sequence and, from run to run, Gaussian with mean zero and variance s², independently of the gates. The parameter aa is c·s².

Averaging over x gives the signal S and the normalised signal G(nl) = (S − B)/A = 1/√(1 + 2·aa·nl). The theorems start from this form of G. Derivatives are taken with respect to nl, and log is the natural logarithm.
-/

open Real

namespace InitialSlopeAndLocalDecayRate

/-- For aa > 0, the normalised signal 1/√(1 + 2·aa·nl) has slope −aa with respect to the sequence length nl at nl = 0. -/
theorem normalised_signal_initial_slope (aa : ℝ) (haa : 0 < aa) (hne : √(1 + 2 * aa * 0) ≠ 0) :
    deriv (fun nl ↦ 1 / √(1 + 2 * aa * nl)) 0 = -aa := by
  have hder : HasDerivAt (fun nl ↦ 1 / √(1 + 2 * aa * nl)) _ 0 :=
    (hasDerivAt_const _ 1).fun_div ((((hasDerivAt_id' _).const_mul (2 * aa)).const_add 1).sqrt (by positivity)) (by positivity)
  rw [hder.deriv]
  norm_num

/-- For aa > 0 and sequence length nl > 0, the local decay rate, minus the derivative of the logarithm of the normalised signal with respect to nl, equals aa/(1 + 2·aa·nl). -/
theorem normalised_signal_local_decay_rate (nl aa : ℝ) (hnl : 0 < nl) (haa : 0 < aa) :
    -deriv (fun nl ↦ log (1 / √(1 + 2 * aa * nl))) nl = aa / (1 + 2 * aa * nl) := by
  have hder : HasDerivAt (fun nl ↦ log (1 / √(1 + 2 * aa * nl))) _ nl :=
    ((hasDerivAt_const _ 1).fun_div ((((hasDerivAt_id' _).const_mul (2 * aa)).const_add 1).sqrt (by positivity)) (by positivity)).log (by positivity)
  rw [hder.deriv]
  field_simp
  rw [Real.sq_sqrt (by positivity)]
  ring

end InitialSlopeAndLocalDecayRate
